import Mathlib

/-!
# Sixfold anisotropy and the wavevector of a chiral magnetic helix

A model helimagnet has magnetisation η = m_y + i·m_z and free-energy density a|η|² + i·ss(ηη*′ − η*η′) + kk|η′|² + bb|η|⁴ + ww(η⁶ + η*⁶), with ′ = d/dx along the sixfold axis and small anisotropy ww. Put q₀ = −ss/kk, tt = ss²/kk − a, and η = exp(i·qq·x)(AA + p + i·g), with wavevector qq, detuning dd = qq − q₀, squared amplitude AA² = Asq = (tt − kk·dd²)/(2bb), and dp = p′, dg = g′. The modulus and phase ripples are p = uone·cos(6qq·x), g = vone·sin(6qq·x). Gs = 18kk·qq² is their gradient cost, Ms = 2bb·AA² the modulus cost, Cs = 6kk·qq·dd their coupling, and Ds = Gs(Gs + Ms) − Cs². At dd = 0, es = ww·AA⁴/(kk·qq²) measures the distortion, and the ripple ratio is rs = rr = Gs/(Gs + Ms).
-/

open Real

namespace SixfoldAnisotropyAndTheWavevectorOf

/-- At q₀ = −ss/kk, the wavevector-dependent part 2·ss·q + kk·q² of a plane wave's quadratic free-energy coefficient equals −ss²/kk. -/
theorem quadratic_coefficient_at_onset_wavevector (ss kk : ℝ) (hkk : 0 < kk) :
    2 * ss * ((-ss) / kk) + kk * ((-ss) / kk) ^ 2 = (-ss ^ 2) / kk := by
  field_simp
  ring

/-- For the distorted helix, the density without anisotropy, kk|η′ − iq₀η|² − tt|η|² + bb|η|⁴ with tt = 2bb·AA² + kk·dd², equals the plane-wave value −bb·AA⁴ plus a modulus term, a gradient term and a coupling term proportional to dd. -/
theorem isotropic_free_energy_of_distorted_helix (p g dp dg dd kk bb AA : ℝ) (hkk : 0 < kk) (hbb : 0 < bb) (hAA : 0 < AA) :
    kk * ((dp - dd * g) ^ 2 + (dg + dd * (AA + p)) ^ 2) - (2 * bb * AA ^ 2 + kk * dd ^ 2) * ((AA + p) ^ 2 + g ^ 2) + bb * ((AA + p) ^ 2 + g ^ 2) ^ 2 = (-bb) * AA ^ 4 + bb * (2 * AA * p + p ^ 2 + g ^ 2) ^ 2 + kk * (dp ^ 2 + dg ^ 2) + 2 * kk * dd * ((AA + p) * dg - g * dp) := by
  ring

/-- At the amplitudes uone = −3ww·AA⁵(Gs + Cs)/Ds and vone = 3ww·AA⁵(Gs + Ms + Cs)/Ds, the ripple part of the averaged free energy, taken through order ww², equals −9ww²·AA¹⁰(2Gs + Ms + 2Cs)/Ds. -/
theorem ripple_energy_at_stationary_amplitudes (dd kk qq bb AA ww Cs Gs Ms Ds uone vone : ℝ) (hkk : 0 < kk) (hqq : 0 < qq)
    (hbb : 0 < bb) (hAA : 0 < AA) (hww : 0 < ww) (hne : Ds ≠ 0) (eCs : Cs = 6 * kk * qq * dd)
    (eGs : Gs = 18 * kk * qq ^ 2) (eMs : Ms = 2 * bb * AA ^ 2)
    (eDs : Ds = Gs * (Gs + Ms) - Cs ^ 2) (euone : uone = (-3) * ww * AA ^ 5 * (Gs + Cs) / Ds)
    (evone : vone = 3 * ww * AA ^ 5 * (Gs + Ms + Cs) / Ds) :
    (18 * kk * qq ^ 2 + 2 * bb * AA ^ 2) * uone ^ 2 + 18 * kk * qq ^ 2 * vone ^ 2 + 2 * (6 * kk * qq * dd) * uone * vone + 6 * ww * AA ^ 5 * (uone - vone) = (-9) * ww ^ 2 * AA ^ 10 * (2 * Gs + Ms + 2 * Cs) / Ds := by
  subst evone euone eDs eMs eGs eCs
  grind

/-- At zero detuning, the modulus ripple amplitude −3ww·AA⁵(Gs + Cs)/Ds equals −rs·es·AA/6. -/
theorem modulus_ripple_at_zero_detuning (kk qq bb AA ww es rs : ℝ) (hkk : 0 < kk) (hqq : 0 < qq) (hbb : 0 < bb) (hAA : 0 < AA)
    (hww : 0 < ww)
    (hne : 18 * kk * qq ^ 2 * (18 * kk * qq ^ 2 + 2 * bb * AA ^ 2) - (6 * kk * qq * 0) ^ 2 ≠ 0)
    (ees : es = ww * AA ^ 4 / (kk * qq ^ 2))
    (ers : rs = 18 * kk * qq ^ 2 / (18 * kk * qq ^ 2 + 2 * bb * AA ^ 2)) :
    (-3) * ww * AA ^ 5 * (18 * kk * qq ^ 2 + 6 * kk * qq * 0) / (18 * kk * qq ^ 2 * (18 * kk * qq ^ 2 + 2 * bb * AA ^ 2) - (6 * kk * qq * 0) ^ 2) = (-rs) * es * AA / 6 := by
  subst ers ees
  field_simp
  ring

/-- At zero detuning, the phase ripple amplitude 3ww·AA⁵(Gs + Ms + Cs)/Ds equals es·AA/6. -/
theorem phase_ripple_at_zero_detuning (kk qq bb AA ww es : ℝ) (hkk : 0 < kk) (hqq : 0 < qq) (hbb : 0 < bb) (hAA : 0 < AA)
    (hww : 0 < ww)
    (hne : 18 * kk * qq ^ 2 * (18 * kk * qq ^ 2 + 2 * bb * AA ^ 2) - (6 * kk * qq * 0) ^ 2 ≠ 0)
    (ees : es = ww * AA ^ 4 / (kk * qq ^ 2)) :
    3 * ww * AA ^ 5 * (18 * kk * qq ^ 2 + 2 * bb * AA ^ 2 + 6 * kk * qq * 0) / (18 * kk * qq ^ 2 * (18 * kk * qq ^ 2 + 2 * bb * AA ^ 2) - (6 * kk * qq * 0) ^ 2) = es * AA / 6 := by
  subst ees
  field_simp
  ring

/-- The plane-wave free energy −bb·Asq², with Asq = (tt − kk·dd²)/(2bb), has derivative 2·kk·Asq·dd with respect to the detuning dd. -/
theorem plane_wave_energy_derivative_in_detuning (dd kk bb tt Asq : ℝ) (hkk : 0 < kk) (hbb : 0 < bb) (htt : 0 < tt)
    (eAsq : Asq = (tt - kk * dd ^ 2) / (2 * bb)) :
    deriv (fun dd ↦ (-bb) * ((tt - kk * dd ^ 2) / (2 * bb)) ^ 2) dd = 2 * kk * Asq * dd := by
  subst eAsq
  have hder : HasDerivAt (fun dd ↦ (-bb) * ((tt - kk * dd ^ 2) / (2 * bb)) ^ 2) _ dd :=
    ((((((hasDerivAt_id' _).fun_pow 2).const_mul kk).const_sub tt).div_const (2 * bb)).fun_pow 2).const_mul (-bb)
  rw [hder.deriv]
  grind

/-- The factor 1 − rr/3 + rr², which multiplies −es²/2 in the leading relative shift of the wavevector, equals (rr − 1/6)² + 35/36. -/
theorem wavevector_shift_factor_completed_square (rr : ℝ) (hrr : 0 < rr) :
    1 - rr / 3 + rr ^ 2 = (rr - 1 / 6) ^ 2 + 35 / 36 := by
  ring

end SixfoldAnisotropyAndTheWavevectorOf
